import Mathlib

/-!
# Dipole weights and thermal moment of a Dy³⁺ model ion

A model Dy³⁺ ion absorbs light by electric dipole transitions from the filled 3d shell to the partly filled 4f shell. The 4f orbital that receives the electron has projection m on the z axis, in units of ħ. The squared Clebsch–Gordan coefficients for a change of the electron's orbital projection by +1, −1 and 0 are (3 + m)(2 + m)/30, (3 − m)(2 − m)/30 and (3 − m)(3 + m)/15.

An exchange field along z splits the ground multiplet J = 15/2 into sixteen levels of energy ΔM, with M = −15/2, …, 15/2 and Δ > 0. At temperature T, y = Δ/(k_B T), and the partition function is Z = sinh(8y)/sinh(y/2). The thermal mean of J_z, in units of ħ, is −d ln Z/dy.
-/

open Real

namespace DipoleWeightsAndThermalMomentOf

/-- For each positive m, the squared Clebsch–Gordan coefficients of the three dipole transitions from the d shell into the f orbital m add up to one. -/
theorem squared_dipole_coefficients_d_to_f_sum_to_one (m : ℝ) (hm : 0 < m) :
    (3 + m) * (2 + m) / 30 + (3 - m) * (2 - m) / 30 + (3 - m) * (3 + m) / 15 = 1 := by
  ring

/-- For y > 0, the negative derivative of ln Z with respect to y, which is the thermal mean of J_z, equals −8 coth(8y) + ½ coth(y/2). -/
theorem neg_deriv_log_partition_function_eq_coth_terms (y : ℝ) (hy : 0 < y) :
    -deriv (fun y ↦ log (sinh (8 * y) / sinh (y / 2))) y = (-8) * cosh (8 * y) / sinh (8 * y) + cosh (y / 2) / (2 * sinh (y / 2)) := by
  have hder : HasDerivAt (fun y ↦ log (sinh (8 * y) / sinh (y / 2))) _ y :=
    (((hasDerivAt_id' _).const_mul 8).sinh.fun_div ((hasDerivAt_id' _).div_const 2).sinh (by positivity)).log (by positivity)
  rw [hder.deriv]
  field_simp
  ring

end DipoleWeightsAndThermalMomentOf
